import Mathlib

/-!
# Steady and oscillatory convection thresholds in a rotating liquid layer

A Boussinesq liquid layer of depth H, heated from below, rotates about the vertical at angular velocity Ω. Its boundaries are flat, impermeable, stress-free and isothermal; centrifugal buoyancy is neglected. Infinitesimal disturbances have one half-wave across the depth and horizontal wavenumber a, in units of 1/H.

P = ν/κ is the Prandtl number (kinematic viscosity over thermal diffusivity); r = Ra/π⁴, with Ra the Rayleigh number; t = Ta/π⁴, with Taylor number Ta = 4Ω²H⁴/ν²; x = a²/π²; u stands for 1+x; lam is the growth rate in units of π²ν/H². The theorems take their variables real and positive.

The dispersion relation, taken as given, sets the polynomial (P·lam+u)(u(lam+u)²+t) − r·x·(lam+u) to zero. The steady and oscillatory thresholds of r are r_s = (u³+t)/x and r_o = 2(1+P)(u³+ε²t)/x, where ε = P/(1+P). Angular frequencies are in units of π²ν/H².
-/

open Real

namespace SteadyAndOscillatoryConvectionThresholdsIn

/-- The dispersion polynomial equals the cubic A₃·lam³ + A₂·lam² + A₁·lam + A₀, with A₃ = P·u, A₂ = (1+2P)u², A₁ = (2+P)u³ + P·t − r·x and A₀ = u(u³ + t − r·x). -/
theorem dispersion_polynomial_as_cubic (x t r P lam u : ℝ) (hx : 0 < x) (ht : 0 < t) (hr : 0 < r) (hP : 0 < P) (hlam : 0 < lam)
    (hu : 0 < u) :
    (P * lam + u) * (u * (lam + u) ^ 2 + t) - r * x * (lam + u) = P * u * lam ^ 3 + (1 + 2 * P) * u ^ 2 * lam ^ 2 + ((2 + P) * u ^ 3 + P * t - r * x) * lam + u * (u ^ 3 + t - r * x) := by
  ring

/-- The Routh–Hurwitz combination A₂A₁ − A₃A₀ of the cubic's coefficients equals u²(1+P)·x·(r_o − r). -/
theorem hurwitz_determinant_proportional_to_oscillatory_threshold_gap (x t r P u : ℝ) (hx : 0 < x) (ht : 0 < t) (hr : 0 < r) (hP : 0 < P) (hu : 0 < u) :
    (1 + 2 * P) * u ^ 2 * ((2 + P) * u ^ 3 + P * t - r * x) - P * u * u * (u ^ 3 + t - r * x) = u ^ 2 * (1 + P) * x * (2 * (1 + P) * (u ^ 3 + (P / (1 + P)) ^ 2 * t) / x - r) := by
  field_simp
  ring

/-- At r = r_o the dispersion polynomial factors as (lam² + ω²)(A₃·lam + A₂), where ω² denotes (1−P)/(1+P)·t/u − u², the squared frequency of the neutral oscillation when it is positive. -/
theorem dispersion_polynomial_factors_at_oscillatory_threshold (t P lam u : ℝ) (ht : 0 < t) (hP : 0 < P) (hlam : 0 < lam) (hu : 0 < u) :
    (P * lam + u) * (u * (lam + u) ^ 2 + t) - 2 * (1 + P) * (u ^ 3 + (P / (1 + P)) ^ 2 * t) * (lam + u) = (lam ^ 2 + (1 - P) / (1 + P) * t / u - u ^ 2) * (P * u * lam + (1 + 2 * P) * u ^ 2) := by
  field_simp
  ring

/-- The scaled difference of the two thresholds, x(r_s − r_o)/((1+2P)u), equals the squared-frequency expression ω² = (1−P)/(1+P)·t/u − u². -/
theorem squared_frequency_from_threshold_difference (t P u : ℝ) (ht : 0 < t) (hP : 0 < P) (hu : 0 < u) :
    (u ^ 3 + t - 2 * (1 + P) * (u ^ 3 + (P / (1 + P)) ^ 2 * t)) / ((1 + 2 * P) * u) = (1 - P) / (1 + P) * t / u - u ^ 2 := by
  field_simp
  ring

/-- At fixed t, the derivative of the steady threshold ((1+x)³ + t)/x with respect to x is ((1+x)²(2(1+x) − 3) − t)/x². -/
theorem steady_threshold_derivative_in_squared_wavenumber (x t : ℝ) (hx : 0 < x) (ht : 0 < t) :
    deriv (fun x ↦ ((1 + x) ^ 3 + t) / x) x = ((1 + x) ^ 2 * (2 * (1 + x) - 3) - t) / x ^ 2 := by
  have hder : HasDerivAt (fun x ↦ ((1 + x) ^ 3 + t) / x) _ x :=
    ((((hasDerivAt_id' _).const_add 1).fun_pow 3).add_const t).fun_div (hasDerivAt_id' _) (by positivity)
  rw [hder.deriv]
  ring

/-- For u ≠ 1, inserting the stationarity condition t = u²(2u − 3) into the steady threshold (u³ + t)/(u − 1) gives 3u². -/
theorem steady_threshold_value_at_stationary_wavenumber (u : ℝ) (hu : 0 < u) (hne : u - 1 ≠ 0) :
    (u ^ 3 + u ^ 2 * (2 * u - 3)) / (u - 1) = 3 * u ^ 2 := by
  field_simp
  ring

/-- Inserting t = (1+x)²(2x − 1)/ε², the condition for r_o to be stationary in x, into the squared-frequency expression ω² with u = 1+x gives (1+x)((2 − 3P²)x − 1)/P². -/
theorem squared_frequency_at_stationary_wavenumber (x P : ℝ) (hx : 0 < x) (hP : 0 < P) :
    (1 - P) / (1 + P) * ((1 + x) ^ 2 * (2 * x - 1) * (1 + P) ^ 2 / P ^ 2) / (1 + x) - (1 + x) ^ 2 = (1 + x) * ((2 - 3 * P ^ 2) * x - 1) / P ^ 2 := by
  field_simp
  ring

end SteadyAndOscillatoryConvectionThresholdsIn
